import Mathlib

/-!
# Power of parallel converters sharing a pixel stream

In an image sensor, n identical converters handle a total pixel rate r, in conversions per second. A converter running at the constant sample rate f is assumed to draw the power p + e·f + q·f², where p is its static power, e is an energy per conversion and q is the coefficient of the squared rate. The parameters p, e and q do not depend on n or r. With the stream shared equally, each converter runs at r/n, and the total power is Ptot = n·p + e·r + q·r²/n. Here n is treated as a positive real number. For unequal sharing among three converters, f1, f2 and f3 are their individual sample rates and S3 is the sum of these rates.
-/

open Real

namespace PowerOfParallelConvertersSharingA

/-- Under equal sharing at a fixed total pixel rate, the derivative of the total power with respect to the number of converters n is p − q·r²/n². -/
theorem deriv_total_power_wrt_converter_number (p e q r n : ℝ) (hp : 0 < p) (he : 0 < e) (hq : 0 < q) (hr : 0 < r) (hn : 0 < n) :
    deriv (fun n ↦ n * p + e * r + q * r ^ 2 / n) n = p - q * r ^ 2 / n ^ 2 := by
  have hder : HasDerivAt (fun n ↦ n * p + e * r + q * r ^ 2 / n) _ n :=
    (((hasDerivAt_id' _).mul_const p).add_const (e * r)).fun_add ((hasDerivAt_const _ (q * r ^ 2)).fun_div (hasDerivAt_id' _) (by positivity))
  rw [hder.deriv]
  ring

/-- Under equal sharing at a fixed total pixel rate, going from n to n + 1 converters changes the total power by p − q·r²/(n(n + 1)). -/
theorem power_change_on_adding_one_converter (p e q r n Ptot : ℝ) (hp : 0 < p) (he : 0 < e) (hq : 0 < q) (hr : 0 < r) (hn : 0 < n)
    (ePtot : Ptot = n * p + e * r + q * r ^ 2 / n) :
    (n + 1) * p + e * r + q * r ^ 2 / (n + 1) - Ptot = p - q * r ^ 2 / (n * (n + 1)) := by
  subst ePtot
  field_simp
  ring

/-- For three converters, the sum of the squared sample rates equals its value under equal sharing, S3²/3, plus the squared deviations of the three rates from their mean S3/3. -/
theorem sum_sq_rates_eq_equal_sharing_add_sq_deviations (f1 f2 f3 S3 : ℝ) (hf1 : 0 < f1) (hf2 : 0 < f2) (hf3 : 0 < f3) (eS3 : S3 = f1 + f2 + f3) :
    f1 ^ 2 + f2 ^ 2 + f3 ^ 2 = S3 ^ 2 / 3 + (f1 - S3 / 3) ^ 2 + (f2 - S3 / 3) ^ 2 + (f3 - S3 / 3) ^ 2 := by
  subst eS3
  ring

end PowerOfParallelConvertersSharingA
